import Mathlib

/-!
# Rotation from bisector axes to Eckart axes in the antisymmetric stretch of a model H₂O

Water is modelled as classical point masses: two hydrogens of mass ma and an oxygen of mass mb, with Mtot = mb + 2·ma and mstar = mb + 2·ma·sin²(th). The bond angle stays at 2·th, and the bond lengths are L + xi and L − xi. Izero = 2·ma·L²·mstar/Mtot is the moment of inertia at xi = 0 about the z axis, perpendicular to the molecular plane through the centre of mass.

In body axes tied to the angle bisector, rotating about z with angular velocity ω, twice the kinetic energy contains the Coriolis term 2·kap·ω·d(xi)/dt, where kap = 4·ma²·L·sin(th)·cos(th)/Mtot. The Eckart axes, in which the Coriolis term vanishes at xi = 0, are turned from these about z by χ = arctan(kap·xi/Izero). These expressions are taken as premises. chiP denotes kap·Izero/(Izero² + kap²·xi²), shown below to equal dχ/d(xi).
-/

open Real

namespace RotationFromBisectorAxesToEckart

/-- The ratio kap/Izero of the Coriolis coefficient in the bisector axes to the reference moment of inertia equals 2·ma·sin(th)·cos(th)/(mstar·L). -/
theorem bisector_coriolis_coefficient_div_moment_of_inertia (ma mb L th Mtot mstar Izero kap : ℝ) (hma : 0 < ma) (hmb : 0 < mb) (hL : 0 < L)
    (hth : 0 < th) (hne : Izero ≠ 0) (hne1 : mstar * L ≠ 0) (eMtot : Mtot = mb + 2 * ma)
    (emstar : mstar = mb + 2 * ma * (sin th) ^ 2)
    (eIzero : Izero = 2 * ma * L ^ 2 * mstar / Mtot)
    (ekap : kap = 4 * ma ^ 2 * L * sin th * cos th / Mtot) :
    kap / Izero = 2 * ma * sin th * cos th / (mstar * L) := by
  subst ekap eIzero emstar eMtot
  field_simp
  ring

/-- The derivative of the angle χ = arctan(kap·xi/Izero) with respect to the stretch xi equals chiP = kap·Izero/(Izero² + kap²·xi²). Inside the arctangent, kap and Izero are written out in terms of the masses and the geometry. -/
theorem deriv_eckart_angle_wrt_stretch (ma mb L th xi Mtot mstar Izero kap chiP : ℝ) (hma : 0 < ma) (hmb : 0 < mb) (hL : 0 < L)
    (hth : 0 < th) (hne : Izero ^ 2 + kap ^ 2 * xi ^ 2 ≠ 0)
    (hne1 : 2 * ma * L ^ 2 * (mb + 2 * ma * (sin th) ^ 2) / (mb + 2 * ma) ≠ 0)
    (eMtot : Mtot = mb + 2 * ma) (emstar : mstar = mb + 2 * ma * (sin th) ^ 2)
    (eIzero : Izero = 2 * ma * L ^ 2 * mstar / Mtot)
    (ekap : kap = 4 * ma ^ 2 * L * sin th * cos th / Mtot)
    (echiP : chiP = kap * Izero / (Izero ^ 2 + kap ^ 2 * xi ^ 2)) :
    deriv (fun xi ↦ arctan (4 * ma ^ 2 * L * sin th * cos th / (mb + 2 * ma) * xi / (2 * ma * L ^ 2 * (mb + 2 * ma * (sin th) ^ 2) / (mb + 2 * ma)))) xi = chiP := by
  subst echiP ekap eIzero emstar eMtot
  have hder : HasDerivAt (fun xi ↦ arctan (4 * ma ^ 2 * L * sin th * cos th / (mb + 2 * ma) * xi / (2 * ma * L ^ 2 * (mb + 2 * ma * (sin th) ^ 2) / (mb + 2 * ma)))) _ xi :=
    (((hasDerivAt_id' _).const_mul (4 * ma ^ 2 * L * sin th * cos th / (mb + 2 * ma))).div_const (2 * ma * L ^ 2 * (mb + 2 * ma * (sin th) ^ 2) / (mb + 2 * ma))).arctan
  rw [hder.deriv]
  field_simp

end RotationFromBisectorAxesToEckart
